import Mathlib

/-!
# Thermal stress around a via in a substrate

A long circular via runs down from the free surface of a half-space substrate. Both are linear elastic and isotropic with the same elastic constants, and they are bonded at the via wall. A uniform temperature change makes them expand differently. Tensile stress is positive.

Y is the Young modulus, nu the Poisson ratio, Gs the shear modulus and lam the first Lamé constant. eT is the misfit strain, the free thermal strain of the via minus that of the substrate. Far below the surface, the radial displacement in the via, measured from the freely expanded substrate, is Cc times the distance from the axis. ra is the via radius and rr the distance of a substrate point from the via axis.

For a point force pressing into the surface, −Kb/Rb is the radial surface displacement at distance Rb from the force.
-/

open Real

namespace ThermalStressAroundAViaIn

/-- Far below the surface, with Cc = (1 + nu)·eT/(2(1 − nu)), the radial stress of the substrate at the via wall equals the radial stress in the via. -/
theorem radial_stress_continuous_at_via_wall (Y eT nu Cc Gs lam : ℝ) (hY : 0 < Y) (heT : 0 < eT) (hnu : 0 < nu)
    (hne : 2 * (1 - nu) ≠ 0) (hne1 : (1 + nu) * (1 - 2 * nu) ≠ 0)
    (eCc : Cc = (1 + nu) * eT / (2 * (1 - nu))) (eGs : Gs = Y / (2 * (1 + nu)))
    (elam : lam = Y * nu / ((1 + nu) * (1 - 2 * nu))) :
    (-2) * Gs * Cc = 2 * (lam + Gs) * Cc - (3 * lam + 2 * Gs) * eT := by
  subst elam eGs eCc
  grind

/-- Far below the surface, the axial stress in the via, given by Hooke's law with the misfit strain, equals −4·Gs·Cc. -/
theorem deep_axial_stress_in_via (Y eT nu Cc Gs lam : ℝ) (hY : 0 < Y) (heT : 0 < eT) (hnu : 0 < nu)
    (hne : 2 * (1 - nu) ≠ 0) (hne1 : (1 + nu) * (1 - 2 * nu) ≠ 0)
    (eCc : Cc = (1 + nu) * eT / (2 * (1 - nu))) (eGs : Gs = Y / (2 * (1 + nu)))
    (elam : lam = Y * nu / ((1 + nu) * (1 - 2 * nu))) :
    2 * lam * Cc - (3 * lam + 2 * Gs) * eT = (-4) * Gs * Cc := by
  subst elam eGs eCc
  grind

/-- The derivative of the point-load displacement −Kb/Rb with respect to the distance Rb, which is the radial surface strain, is Kb/Rb². -/
theorem radial_strain_of_point_load (Kb Rb : ℝ) (hKb : 0 < Kb) (hRb : 0 < Rb) :
    deriv (fun Rb ↦ (-Kb) / Rb) Rb = Kb / Rb ^ 2 := by
  have hder : HasDerivAt (fun Rb ↦ (-Kb) / Rb) _ Rb :=
    (hasDerivAt_const _ (-Kb)).fun_div (hasDerivAt_id' _) (by positivity)
  rw [hder.deriv]
  ring

/-- The radial stress of the deep solution and the radial stress due to a pressure −4·Gs·Cc on the via's end face add up to −Y·eT·(ra/rr)². -/
theorem surface_radial_stress_from_deep_and_pressure_parts (Y eT ra rr nu Cc Gs : ℝ) (hY : 0 < Y) (heT : 0 < eT) (hra : 0 < ra) (hrr : 0 < rr)
    (hnu : 0 < nu) (hne : 2 * (1 - nu) ≠ 0) (eCc : Cc = (1 + nu) * eT / (2 * (1 - nu)))
    (eGs : Gs = Y / (2 * (1 + nu))) :
    (-2) * Gs * Cc * (ra / rr) ^ 2 + (1 - 2 * nu) * ((-4) * Gs * Cc) * ra ^ 2 / (2 * rr ^ 2) = (-Y) * eT * (ra / rr) ^ 2 := by
  subst eGs eCc
  grind

end ThermalStressAroundAViaIn
